import Mathlib

/-!
# Grey-pixel edge placement in multi-beam writing: moments and the wide-blur correction

A multi-beam writer exposes square pixels of pitch p. At a straight edge, pixels at x<0 receive dose 1, the boundary column 0<x<p receives the dose fraction f, and the rest receive none. The dose is blurred by a Gaussian of standard deviation σ. The edge prints where the dose is 1/2, displaced by Δ from the nominal position fp.

The downward slope of the dose is the probability density of fp+pu+σZ. Here Z is standard normal, and the independent variable u equals −f with probability 1−f and 1−f with probability f. Write μₙ for the mean of uⁿ, and ε=p/σ.

For wide blur, the edge condition gives Δ/σ = c₃ε³+c₅ε⁵+…, with c₃=−μ₃/6 and c₅=μ₅/40−μ₂μ₃/12. This expansion is taken as given; the algebra for the moments and coefficients is proved below.
-/

open Real

namespace GreyPixelEdgePlacementInMulti

/-- For a dose fraction f > 0, the second moment μ₂ of the two-point variable u equals f(1−f). -/
theorem second_moment_of_two_point_offset (f : ℝ) (hf : 0 < f) :
    (1 - f) * (-f) ^ 2 + f * (1 - f) ^ 2 = f * (1 - f) := by
  ring

/-- For a dose fraction f > 0, the third moment μ₃ of u equals f(1−f)(1−2f). -/
theorem third_moment_of_two_point_offset (f : ℝ) (hf : 0 < f) :
    (1 - f) * (-f) ^ 3 + f * (1 - f) ^ 3 = f * (1 - f) * (1 - 2 * f) := by
  ring

/-- For a dose fraction f > 0, the fifth moment μ₅ of u equals f(1−f)(1−2f)(1−2f(1−f)), which is μ₃ times 1−2f(1−f). -/
theorem fifth_moment_of_two_point_offset (f : ℝ) (hf : 0 < f) :
    (1 - f) * (-f) ^ 5 + f * (1 - f) ^ 5 = f * (1 - f) * (1 - 2 * f) * (1 - 2 * f * (1 - f)) := by
  ring

/-- For a dose fraction f > 0, with the closed forms of the moments inserted, the coefficient c₅ = μ₅/40 − μ₂μ₃/12 equals the leading coefficient c₃ = −f(1−f)(1−2f)/6 times −(3−16f(1−f))/20. -/
theorem fifth_order_coefficient_as_multiple_of_leading_coefficient (f : ℝ) (hf : 0 < f) :
    f * (1 - f) * (1 - 2 * f) * (1 - 2 * f * (1 - f)) / 40 - f * (1 - f) * f * (1 - f) * (1 - 2 * f) / 12 = (-f) * (1 - f) * (1 - 2 * f) / 6 * ((-(3 - 16 * f * (1 - f))) / 20) := by
  ring

end GreyPixelEdgePlacementInMulti
